import Mathlib

/-!
# Reactive species on a terrace of miscut sapphire: edge density and flow into the steps

A miscut c-plane sapphire face is a staircase of terraces separated by straight, parallel, equally spaced steps, where polishing removes material. A reactive species arrives on the terraces at rate G per unit area, diffuses with coefficient D, and leaves unreacted after a mean time tau. On reaching a step it reacts at once. Its density n is taken as steady, and step motion is omitted from the diffusion balance D n″ − n/tau + G = 0.

W is the terrace width, x the position across the terrace measured from its middle, and L = √(D·tau) the diffusion length, so L²/tau is D. The edges lie at x = ±W/2. The theorems take the density profile n(x) = G·tau·[1 − cosh(x/L)/cosh(W/(2L))] as given. Derivatives are with respect to x, and L, W, tau and G are positive.
-/

open Real

namespace ReactiveSpeciesOnATerraceOf

/-- The density profile n(x) is zero at the step edge x = W/2. -/
theorem density_vanishes_at_step_edge (L W tau G : ℝ) (hL : 0 < L) (hW : 0 < W) (htau : 0 < tau) (hG : 0 < G) :
    G * tau * (1 - cosh (W / 2 / L) / cosh (W / (2 * L))) = 0 := by
  field_simp
  ring

/-- For the profile n(x), the total diffusive flow into the two edges of a terrace per unit edge length, (L²/tau)·[n′(−W/2) − n′(W/2)], equals 2·G·L·tanh(W/(2L)). -/
theorem diffusive_flow_into_both_terrace_edges (L W tau G : ℝ) (hL : 0 < L) (hW : 0 < W) (htau : 0 < tau) (hG : 0 < G) :
    L ^ 2 / tau * (deriv (fun x ↦ G * tau * (1 - cosh (x / L) / cosh (W / (2 * L)))) ((-W) / 2) - deriv (fun x ↦ G * tau * (1 - cosh (x / L) / cosh (W / (2 * L)))) (W / 2)) = 2 * G * L * tanh (W / (2 * L)) := by
  have hder1 : HasDerivAt (fun x ↦ G * tau * (1 - cosh (x / L) / cosh (W / (2 * L)))) _ ((-W) / 2) :=
    ((((hasDerivAt_id' _).div_const L).cosh.div_const (cosh (W / (2 * L)))).const_sub 1).const_mul (G * tau)
  have hder2 : HasDerivAt (fun x ↦ G * tau * (1 - cosh (x / L) / cosh (W / (2 * L)))) _ (W / 2) :=
    ((((hasDerivAt_id' _).div_const L).cosh.div_const (cosh (W / (2 * L)))).const_sub 1).const_mul (G * tau)
  rw [hder1.deriv, hder2.deriv]
  simp only [Real.sinh_eq, Real.cosh_eq, Real.tanh_eq_sinh_div_cosh]
  field_simp
  ring

end ReactiveSpeciesOnATerraceOf
